import Mathlib

/-!
# Steady nucleation flux through an Al–N oligomer ladder with losses

In a uniform, isothermal gas, Al–N monomers at concentration cs add irreversibly to monomers and oligomers with one rate constant ks. Oligomers do not react with each other. All species are removed with the first-order rate constant Ls, and w is the monomer supply per unit volume and time. The ratio of addition to loss is x = ks·cs/Ls.

The theorems take these model results as given. The steady flux forming n-mers is Jₙ = ks·cs²·pⁿ⁻², with p = ks·cs/(ks·cs+Ls). The monomer balance makes the scaled supply σ = ks·w/Ls² equal to x(1+x)². For strong supply, the leading term of Jₙ is (Ls²/ks)·σ^(2/3). If w and ks are independent of the pressure P and Ls ∝ 1/P, the pressure exponent d(ln Jₙ)/d(ln P) is 2(nr−1−x)/(1+3x), where nr is the size n treated as a real number. log is the natural logarithm.
-/

open Real

namespace SteadyNucleationFluxThroughAnAl

/-- For oligomers of size n = 8, the scaled steady flux ks·J₈/Ls² equals x⁸/(1+x)⁶, where x = ks·cs/Ls. -/
theorem scaled_octamer_flux_eq (ks cs Ls : ℝ) (hks : 0 < ks) (hcs : 0 < cs) (hLs : 0 < Ls) :
    ks * (ks * cs ^ 2 * (ks * cs / (ks * cs + Ls)) ^ 6) / Ls ^ 2 = (ks * cs / Ls) ^ 8 / (1 + ks * cs / Ls) ^ 6 := by
  field_simp
  ring

/-- The cube of the leading term of the flux at strong supply, (Ls²/ks)³·σ² with σ = ks·w/Ls², equals w²·Ls²/ks. -/
theorem strong_supply_leading_term_cubed (w ks Ls : ℝ) (hw : 0 < w) (hks : 0 < ks) (hLs : 0 < Ls) :
    (Ls ^ 2 / ks) ^ 3 * (ks * w / Ls ^ 2) ^ 2 = w ^ 2 * Ls ^ 2 / ks := by
  field_simp

/-- For x > 0, the scaled supply σ = x(1+x)² has the logarithmic derivative x·d(ln σ)/dx = (1+3x)/(1+x). -/
theorem log_derivative_of_scaled_supply (x : ℝ) (hx : 0 < x) :
    x * deriv (fun x ↦ log (x * (1 + x) ^ 2)) x = (1 + 3 * x) / (1 + x) := by
  have hder : HasDerivAt (fun x ↦ log (x * (1 + x) ^ 2)) _ x :=
    ((hasDerivAt_id' _).fun_mul (((hasDerivAt_id' _).const_add 1).fun_pow 2)).log (by positivity)
  rw [hder.deriv]
  field_simp
  ring

/-- For x > 0 and fixed size nr > 0, the derivative of the pressure exponent 2(nr−1−x)/(1+3x) with respect to x is −2(3nr−2)/(1+3x)². -/
theorem deriv_pressure_exponent_wrt_addition_loss_ratio (x nr : ℝ) (hx : 0 < x) (hnr : 0 < nr) :
    deriv (fun x ↦ 2 * (nr - 1 - x) / (1 + 3 * x)) x = (-2) * (3 * nr - 2) / (1 + 3 * x) ^ 2 := by
  have hder : HasDerivAt (fun x ↦ 2 * (nr - 1 - x) / (1 + 3 * x)) _ x :=
    (((hasDerivAt_id' _).const_sub (nr - 1)).const_mul 2).fun_div (((hasDerivAt_id' _).const_mul 3).const_add 1) (by positivity)
  rw [hder.deriv]
  ring

end SteadyNucleationFluxThroughAnAl
